import Mathlib

/-!
# Silane–air combustion in a closed vessel with condensed silica

A stoichiometric silane–air mixture burns completely and adiabatically to silica, steam and nitrogen, without dissociation. Gases are ideal, heat capacities constant, and the volume of condensed silica is neglected. Amounts are per mole of silane.

Air contains rr moles of N₂ per mole of O₂. Ts is the initial temperature, Rs the gas constant, and Qs the heat released at constant pressure and temperature Ts, with solid silica and gaseous water. Ls is silica's molar heat of fusion, Cs the constant-volume heat capacity of all products, and gb the moles of product gas without silica vapour. The silica ends as a liquid, except that in the last theorem a fraction x is vapour with the liquid's heat capacity. There Tc is the rigid-vessel burned temperature at x = 0, and th is silica's molar internal energy of vaporisation divided by the products' heat capacity.
-/

open Real

namespace SilaneAirCombustionInAClosed

/-- The ratio of the gas amount after combustion, 2 + 2 rr, to that before, 3 + 2 rr, equals 1 − 1/(3 + 2 rr). Condensed silica is not counted as gas. -/
theorem gas_amount_ratio_of_silane_combustion (rr : ℝ) (hrr : 0 < rr) :
    (2 + 2 * rr) / (3 + 2 * rr) = 1 - 1 / (3 + 2 * rr) := by
  field_simp
  ring

/-- The temperature rise at constant volume minus that at constant pressure, each given by its heat-balance formula, equals Rs/Cs times a difference. This difference is gb times the constant-pressure burned temperature minus (gb + 1) times the initial temperature. -/
theorem constant_volume_minus_constant_pressure_temperature_rise (Qs Ls Cs Ts Rs gb : ℝ) (hQs : 0 < Qs) (hLs : 0 < Ls) (hCs : 0 < Cs) (hTs : 0 < Ts)
    (hRs : 0 < Rs) (hgb : 0 < gb) :
    (Qs - Rs * Ts - Ls) / Cs - (Qs - Ls) / (Cs + gb * Rs) = Rs / Cs * (gb * (Ts + (Qs - Ls) / (Cs + gb * Rs)) - (gb + 1) * Ts) := by
  field_simp
  ring

/-- The derivative, with respect to the silica vapour fraction x, of the gas amount gb + x times the burned temperature Tc − x th is Tc − (gb + 2x) th. -/
theorem deriv_gas_amount_mul_temperature_wrt_vapour_fraction (gb x th Tc : ℝ) (hgb : 0 < gb) (hx : 0 < x) (hth : 0 < th) (hTc : 0 < Tc) :
    deriv (fun x ↦ (gb + x) * (Tc - x * th)) x = Tc - (gb + 2 * x) * th := by
  have hder : HasDerivAt (fun x ↦ (gb + x) * (Tc - x * th)) _ x :=
    ((hasDerivAt_id' _).const_add gb).fun_mul (((hasDerivAt_id' _).mul_const th).const_sub Tc)
  rw [hder.deriv]
  ring

end SilaneAirCombustionInAClosed
